import Mathlib

/-!
# Minimum life of a microswitch closing on a charged cable

A cable of capacitance x, charged to voltage y, discharges through closing switch contacts and is their only heat source. The contact metal has constant specific heat b and latent heat of fusion w per unit mass, and starts each closure a temperature difference k below its melting point. The stored energy xy²/2 limits the melted volume. At most a fixed fraction of the melt joins a deposit per cycle, and the switch fails at a critical deposit volume. The minimum life, a lower limit on the cycles to failure, is then a constant times (bk + w)/(xy²); log is the natural logarithm.

Two circuit variants are considered. With a resistor in series, r is the contact resistance and w instead denotes the series resistance. With an initially uncharged capacitor as load, g is its capacitance. All quantities are positive.
-/

open Real

namespace MinimumLifeOfAMicroswitchClosing

/-- The cable capacitance x times the derivative of log((bk + w)/(xy²)) with respect to x equals −1. This is the logarithmic sensitivity of the minimum life to the capacitance. -/
theorem minimum_life_log_sensitivity_to_capacitance (x y w b k : ℝ) (hx : 0 < x) (hy : 0 < y) (hw : 0 < w) (hb : 0 < b) (hk : 0 < k) :
    x * deriv (fun x ↦ log ((b * k + w) / (x * y ^ 2))) x = -1 := by
  have hder : HasDerivAt (fun x ↦ log ((b * k + w) / (x * y ^ 2))) _ x :=
    ((hasDerivAt_const _ (b * k + w)).fun_div ((hasDerivAt_id' _).mul_const (y ^ 2)) (by positivity)).log (by positivity)
  rw [hder.deriv]
  field_simp
  ring

/-- The cable voltage y times the derivative of log((bk + w)/(xy²)) with respect to y equals −2. This is the logarithmic sensitivity of the minimum life to the voltage. -/
theorem minimum_life_log_sensitivity_to_voltage (x y w b k : ℝ) (hx : 0 < x) (hy : 0 < y) (hw : 0 < w) (hb : 0 < b) (hk : 0 < k) :
    y * deriv (fun y ↦ log ((b * k + w) / (x * y ^ 2))) y = -2 := by
  have hder : HasDerivAt (fun y ↦ log ((b * k + w) / (x * y ^ 2))) _ y :=
    ((hasDerivAt_const _ (b * k + w)).fun_div (((hasDerivAt_id' _).fun_pow 2).const_mul x) (by positivity)).log (by positivity)
  rw [hder.deriv]
  field_simp
  ring

/-- The logarithmic sensitivity of the minimum life to the temperature rise k needed to reach the melting point, k times the derivative of log((bk + w)/(xy²)) with respect to k, equals bk/(bk + w). This is the share of the energy for melting that goes into heating the solid. -/
theorem minimum_life_log_sensitivity_to_temperature_rise (x y w b k : ℝ) (hx : 0 < x) (hy : 0 < y) (hw : 0 < w) (hb : 0 < b) (hk : 0 < k) :
    k * deriv (fun k ↦ log ((b * k + w) / (x * y ^ 2))) k = b * k / (b * k + w) := by
  have hder : HasDerivAt (fun k ↦ log ((b * k + w) / (x * y ^ 2))) _ k :=
    ((((hasDerivAt_id' _).const_mul b).add_const w).div_const (x * y ^ 2)).log (by positivity)
  rw [hder.deriv]
  field_simp

/-- The contact's fraction r/(r + w) of the dissipated power, with a series resistance w, has the derivative w/(r + w)² with respect to the contact resistance r. -/
theorem derivative_of_contact_power_fraction (r w : ℝ) (hr : 0 < r) (hw : 0 < w) :
    deriv (fun r ↦ r / (r + w)) r = w / (r + w) ^ 2 := by
  have hder : HasDerivAt (fun r ↦ r / (r + w)) _ r :=
    (hasDerivAt_id' _).fun_div ((hasDerivAt_id' _).add_const w) (by positivity)
  rw [hder.deriv]
  ring

/-- The initial energy xy²/2, minus the energy stored in cable and load capacitor after the charge xgy/(x + g) has passed to the load, equals the energy of the series capacitance xg/(x + g) at the voltage y. -/
theorem energy_released_in_charge_sharing_eq_series_capacitance_energy (x y g : ℝ) (hx : 0 < x) (hy : 0 < y) (hg : 0 < g) :
    x * y ^ 2 / 2 - ((x * y - x * g * y / (x + g)) ^ 2 / (2 * x) + (x * g * y / (x + g)) ^ 2 / (2 * g)) = x * g / (x + g) * y ^ 2 / 2 := by
  field_simp
  ring

end MinimumLifeOfAMicroswitchClosing
